import Mathlib

/-!
# Algebraic steps in Hardy's inequality and in bounds for the Coulomb Hamiltonian

One nonrelativistic electron moves among clamped point nuclei of positive charges Zⱼ at distances rⱼ, with H = T + V, T = −Δ/2 and V = −Σ Zⱼ/rⱼ in atomic units. Zs is the total nuclear charge. Hardy's inequality, ‖ψ/r‖ ≤ 2‖∇ψ‖, follows from expanding ‖∇ψ + f n ψ‖² ≥ 0, where r is the distance from the origin, n the radial unit vector, and f = cc/r with constant cc. Its sharpness is tested on ψ = r^(s−1/2) e^(−r); under the normalised radial weight proportional to r^(2s−1) e^(−2r), r has mean s and r² has mean s(s + 1/2). In the estimate ‖Vψ‖ ≤ a‖Tψ‖ + b‖ψ‖, a is the freely chosen coefficient, x = ‖Tψ‖ (so 2x = ‖Δψ‖) and y = ‖ψ‖. Finally, g = ‖∇ψ‖ for normalised ψ. Norms are those of L²(ℝ³), and all variables are positive.
-/

open Real

namespace AlgebraicStepsInHardySInequality

/-- For f = cc/r, the weight f² − (1/r²) d(r²f)/dr, which is f² minus the divergence of the radial field f n, equals (cc² − cc)/r². -/
theorem hardy_weight_for_inverse_radius_field (r cc : ℝ) (hr : 0 < r) (hcc : 0 < cc) :
    (cc / r) ^ 2 - deriv (fun r ↦ r ^ 2 * (cc / r)) r / r ^ 2 = (cc ^ 2 - cc) / r ^ 2 := by
  have hder : HasDerivAt (fun r ↦ r ^ 2 * (cc / r)) _ r :=
    ((hasDerivAt_id' _).fun_pow 2).fun_mul ((hasDerivAt_const _ cc).fun_div (hasDerivAt_id' _) (by positivity))
  rw [hder.deriv]
  field_simp
  ring

/-- The expression (s − 1/2)² − 2s(s − 1/2) + s(s + 1/2), which is the test function's quotient ‖∇ψ‖²/‖ψ/r‖² written with the means of r and r², equals (1 + 2s)/4. -/
theorem hardy_test_function_quotient_simplifies (s : ℝ) (hs : 0 < s) :
    (s - 1 / 2) ^ 2 - 2 * s * (s - 1 / 2) + s * (s + 1 / 2) = (1 + 2 * s) / 4 := by
  ring

/-- With ε = a/(2 Zs), the expression Zs (ε·2x + y/ε) that bounds ‖Vψ‖ equals a x + b y, where b = 2 Zs²/a. -/
theorem coulomb_relative_bound_coefficients (y x a Zs : ℝ) (hy : 0 < y) (hx : 0 < x) (ha : 0 < a) (hZs : 0 < Zs) :
    Zs * (a / (2 * Zs) * 2 * x + y / (a / (2 * Zs))) = a * x + 2 * Zs ^ 2 / a * y := by
  field_simp

/-- The expression g²/2 − 2 Zs g, which bounds the energy expectation value from below, equals (g − 2 Zs)²/2 − 2 Zs². -/
theorem energy_lower_bound_completed_square (Zs g : ℝ) (hZs : 0 < Zs) (hg : 0 < g) :
    g ^ 2 / 2 - 2 * Zs * g = (g - 2 * Zs) ^ 2 / 2 - 2 * Zs ^ 2 := by
  ring

end AlgebraicStepsInHardySInequality
